import Mathlib

/-!
# Gate screening and the specific-heat correction of a disordered electron layer

A disordered two-dimensional electron layer lies between silicon and an insulator of thickness l, which is covered by a metal gate. In the insulator, at distance y from the layer, an electrostatic potential with in-plane wave number k has the profile sinh(k(l − y))/sinh(kl), relative to its value at the layer.

The electrons move diffusively and have n_v equivalent valleys, without valley splitting or intervalley scattering. Nm = 4n_v² counts the spin-valley modes of an electron-hole pair. One is the total density, whose coupling is taken as strong; the other Nm − 1 share the coupling F/ν, with ν the total density of states and 1 + F > 0. To first order in the interaction correction, the leading logarithm in the specific heat has the factor 1 + (Nm − 1)F/(1 + F).
-/

open Real

namespace GateScreeningAndTheSpecificHeat

/-- At the layer, y = 0, the negative derivative of the relative potential with respect to y is k/tanh(kl). -/
theorem neg_deriv_gated_potential_at_layer (k l : ℝ) (hk : 0 < k) (hl : 0 < l) :
    -deriv (fun y ↦ sinh (k * (l - y)) / sinh (k * l)) 0 = k / tanh (k * l) := by
  have hder : HasDerivAt (fun y ↦ sinh (k * (l - y)) / sinh (k * l)) _ 0 :=
    (((hasDerivAt_id' _).const_sub l).const_mul k).sinh.div_const (sinh (k * l))
  rw [hder.deriv]
  simp only [Real.sinh_eq, Real.cosh_eq, Real.tanh_eq_sinh_div_cosh]
  field_simp
  ring

/-- The factor 1 + (Nm − 1)F/(1 + F) of the logarithmic specific-heat correction is zero at F = −1/Nm, for positive Nm other than 1. -/
theorem specific_heat_log_factor_eq_zero (Nm : ℝ) (hNm : 0 < Nm) (hne : 1 - 1 / Nm ≠ 0) :
    1 + (Nm - 1) * ((-1) / Nm) / (1 - 1 / Nm) = 0 := by
  grind

end GateScreeningAndTheSpecificHeat
